import Mathlib

/-!
# Internal node of a split-gate cell: storage transistor in series with a select transistor

In an n-channel split-gate flash cell, a storage transistor at the grounded source line is in series with a select transistor at the drain. Both obey the square law; the storage transistor is in triode and the select transistor is saturated. Their transconductance parameters are ka (storage) and kb (select). Their overdrives ua (storage) and ub (select) are gate potential minus threshold, with potentials measured from the source line. x is a potential of the internal node between the two transistors. droot is √((ka·ua + kb·ub)² − (ka + kb)·kb·ub²), and xs = (ka·ua + kb·ub − droot)/(ka + kb) is the node potential given by the root with the minus sign when the two currents are set equal. The local overdrive at a point of the channel is the overdrive of the gate above it minus the channel potential there.
-/

open Real

namespace InternalNodeOfASplitGate

/-- The saturated select current minus the triode storage current, both taken at node potential x, equals a quadratic polynomial in x with leading coefficient (ka + kb)/2. -/
theorem select_current_sub_storage_current_eq_quadratic (ka kb x ua ub : ℝ) (hka : 0 < ka) (hkb : 0 < kb) (hx : 0 < x) (hua : 0 < ua)
    (hub : 0 < ub) :
    kb * (ub - x) ^ 2 / 2 - ka * (ua * x - x ^ 2 / 2) = (ka + kb) * x ^ 2 / 2 - (ka * ua + kb * ub) * x + kb * ub ^ 2 / 2 := by
  ring

/-- Two expressions for the local overdrive at the start of the select channel agree: the closed form obtained by following the charge along the channel, and the select overdrive minus the node potential xs. -/
theorem boundary_overdrive_eq_select_overdrive_sub_node_potential (ka kb ua ub droot xs : ℝ) (hka : 0 < ka) (hkb : 0 < kb) (hua : 0 < ua) (hub : 0 < ub)
    (edroot : droot = √((ka * ua + kb * ub) ^ 2 - (ka + kb) * kb * ub ^ 2))
    (exs : xs = (ka * ua + kb * ub - droot) / (ka + kb)) :
    (ka * (ub - ua) + √(ka * ((ka + kb) * ua ^ 2 - kb * (ub - ua) ^ 2))) / (ka + kb) = ub - xs := by
  subst exs edroot
  field_simp
  ring

end InternalNodeOfASplitGate
